import Mathlib

/-!
# Exponent of band-to-band tunnelling in a uniform electric field

A valence electron tunnels across a direct gap in a uniform, constant electric field. The model has one conduction band and one valence band with equal band-edge masses, independent electrons and no scattering. The bands are coupled by the term ħvk σₓ, where k is the wave number along the field and σₓ is a Pauli matrix. The transmission probability is T = exp(−S). The exponent S follows from the WKB approximation, or from the Landau–Zener formula for two levels ±vqFt at time t with coupling E_g/2.

In the theorems, eg is the gap E_g, hb is the reduced Planck constant ħ, mm is the band-edge mass m of each band, and vv is the velocity v, with m = E_g/(2v²). The symbol qf is the product qF of the elementary charge and the field magnitude. All are positive.
-/

open Real

namespace ExponentOfBandToBandTunnelling

/-- The WKB exponent π√m E_g^(3/2)/(2√2 ħqF), written with the mass m of each band, equals π√(m/2) E_g^(3/2)/(2ħqF), written with the reduced mass m/2. -/
theorem wkb_exponent_in_terms_of_reduced_mass (eg hb mm qf : ℝ) (heg : 0 < eg) (hhb : 0 < hb) (hmm : 0 < mm) (hqf : 0 < qf) :
    π * √mm * (√eg) ^ 3 / (2 * √2 * hb * qf) = π * √(mm / 2) * (√eg) ^ 3 / (2 * hb * qf) := by
  simp
  ring

/-- The Landau–Zener exponent 2π(E_g/2)²/(ħ·2vqF), for a coupling E_g/2 and a level separation changing at the rate 2vqF, equals πE_g²/(4ħvqF), the WKB exponent written with the velocity v. -/
theorem landau_zener_exponent_eq_wkb_exponent (eg vv hb qf : ℝ) (heg : 0 < eg) (hvv : 0 < vv) (hhb : 0 < hb) (hqf : 0 < qf) :
    2 * π * (eg / 2) ^ 2 / (hb * 2 * vv * qf) = π * eg ^ 2 / (4 * hb * vv * qf) := by
  ring

end ExponentOfBandToBandTunnelling
